import Mathlib

/-!
# First hyperpolarisability of a two-orbital polar bond and its response to a bias field

A polar diatomic molecule has two orthonormal orbitals at z = ∓d/2, with energies ∓Ds and matrix element −ts between them. Two non-interacting electrons occupy the lower level. With z diagonal and aa = ed/2 (e the elementary charge), a static field f along +z gives this level the energy −√((Ds + aa·f)² + ts²). Ds, ts and aa are positive.

Ws = √(Ds² + ts²) is half the zero-field gap, ps = Ds/Ws the bond polarity, and qs = ts/Ws. The coefficients of f, f³, f⁴, f⁵ in the level's energy are w1, w3, w4, w5. The molecule's static first hyperpolarisability β at zero field is bs = −12·w3. The perturbation-theory expressions for these five quantities are taken as premises. Under a bias f, β(f)/β(0) = 1 + 4(w4/w3)f + 10(w5/w3)f² + …
-/

open Real

namespace FirstHyperpolarisabilityOfATwoOrbital

/-- The derivative of the lower level's energy with respect to the field, at zero field, equals the first-order coefficient w1 = −aa·ps. -/
theorem level_slope_at_zero_field_eq_first_order_energy (Ds ts aa Ws ps w1 : ℝ) (hDs : 0 < Ds) (hts : 0 < ts) (haa : 0 < aa)
    (eWs : Ws = √(Ds ^ 2 + ts ^ 2)) (eps : ps = Ds / Ws) (ew1 : w1 = (-aa) * ps) :
    deriv (fun f ↦ -√((Ds + aa * f) ^ 2 + ts ^ 2)) 0 = w1 := by
  subst ew1 eps eWs
  have hder : HasDerivAt (fun f ↦ -√((Ds + aa * f) ^ 2 + ts ^ 2)) _ 0 :=
    ((((((hasDerivAt_id' _).const_mul aa).const_add Ds).fun_pow 2).add_const (ts ^ 2)).sqrt (by positivity)).fun_neg
  rw [hder.deriv]
  ring

/-- The closed form bs = −6·aa³·Ds·ts²/Ws⁵ equals −12M²D/G², where M = aa·qs is the transition moment, D = 2·aa·ps the difference of ⟨ez⟩ between the upper and lower levels, and G = 2·Ws the gap. -/
theorem hyperpolarisability_eq_three_factor_form (Ds ts aa Ws bs ps qs : ℝ) (hDs : 0 < Ds) (hts : 0 < ts) (haa : 0 < aa)
    (eWs : Ws = √(Ds ^ 2 + ts ^ 2))
    (ebs : bs = (-6) * aa ^ 3 * Ds * ts ^ 2 / (√(Ds ^ 2 + ts ^ 2)) ^ 5) (eps : ps = Ds / Ws)
    (eqs : qs = ts / Ws) :
    bs = (-12) * (aa * qs) ^ 2 * (2 * aa * ps) / (2 * Ws) ^ 2 := by
  subst eqs eps ebs eWs
  ring

/-- With the given third- and fourth-order energy coefficients, 4·w4/w3, the coefficient of the term linear in the bias field in the relative change of β, equals (1 − 5·ps²)·aa/Ds. -/
theorem linear_bias_coefficient_of_hyperpolarisability (Ds ts aa Ws ps qs w3 w4 : ℝ) (hDs : 0 < Ds) (hts : 0 < ts) (haa : 0 < aa)
    (eWs : Ws = √(Ds ^ 2 + ts ^ 2)) (eps : ps = Ds / Ws) (eqs : qs = ts / Ws)
    (ew3 : w3 = aa ^ 3 * ps * qs ^ 2 / (2 * Ws ^ 2))
    (ew4 : w4 = aa ^ 4 * qs ^ 2 * (1 - 5 * ps ^ 2) / (8 * Ws ^ 3)) :
    4 * w4 / w3 = (1 - 5 * ps ^ 2) * aa / Ds := by
  subst ew4 ew3 eqs eps eWs
  field_simp
  ring

/-- With the given third- and fifth-order energy coefficients, 10·w5/w3, the coefficient of the term quadratic in the bias field in the relative change of β, equals (5/2)(7·ps² − 3)(aa/Ws)². -/
theorem quadratic_bias_coefficient_of_hyperpolarisability (Ds ts aa Ws ps qs w3 w5 : ℝ) (hDs : 0 < Ds) (hts : 0 < ts) (haa : 0 < aa)
    (eWs : Ws = √(Ds ^ 2 + ts ^ 2)) (eps : ps = Ds / Ws) (eqs : qs = ts / Ws)
    (ew3 : w3 = aa ^ 3 * ps * qs ^ 2 / (2 * Ws ^ 2))
    (ew5 : w5 = aa ^ 5 * ps * qs ^ 2 * (7 * ps ^ 2 - 3) / (8 * Ws ^ 4)) :
    10 * w5 / w3 = 5 / 2 * (7 * ps ^ 2 - 3) * (aa / Ws) ^ 2 := by
  subst ew5 ew3 eqs eps eWs
  field_simp
  ring

end FirstHyperpolarisabilityOfATwoOrbital
